import Mathlib

/-!
# Electron counting in solids: the generalised 8−N rule and tetrahedral frameworks

Electrons are counted in solids where each anion or framework atom has four hybrids, each in a two-electron bond or holding a lone pair. In a polar bond, cation and anion hybrids of energies eC and eA are coupled by −w. A formula unit has mc cations, each keeping Kc electrons on average, na anions, Baa anion–anion bonds, Bca cation–anion bonds and La anion lone pairs, so 4·na = 2·Baa + Bca + La. A tetrahedral framework with Bn bonds and Ln lone pairs has (2·Bn + Ln)/4 atoms. A four-connected net has Ms sites, Mv of them vacant; every link holds two electrons except the Bvv links between two vacancies. In Li_zAl_(1−y), y is the vacant fraction of aluminium sites, no vacancies are adjacent, and lithium keeps no electrons; Li supplies one valence electron, Al three. All variables are positive reals.
-/

open Real

namespace ElectronCountingInSolidsTheGeneralised

/-- Twice the derivative of the bonding level (eC + eA)/2 − W with respect to the anion hybrid energy eA equals 1 + D/W. Here D = (eC − eA)/2, W = √(D² + w²), and D/W is the polarity of the bond. -/
theorem twice_deriv_bonding_level_eq_one_add_polarity (w eC eA : ℝ) (hw : 0 < w) (heC : 0 < eC) (heA : 0 < eA)
    (hne : √((eC - eA) ^ 2 / 4 + w ^ 2) ≠ 0) :
    2 * deriv (fun eA ↦ (eC + eA) / 2 - √((eC - eA) ^ 2 / 4 + w ^ 2)) eA = 1 + (eC - eA) / 2 / √((eC - eA) ^ 2 / 4 + w ^ 2) := by
  have hder : HasDerivAt (fun eA ↦ (eC + eA) / 2 - √((eC - eA) ^ 2 / 4 + w ^ 2)) _ eA :=
    (((hasDerivAt_id' _).const_add eC).div_const 2).fun_sub ((((((hasDerivAt_id' _).const_sub eC).fun_pow 2).div_const 4).add_const (w ^ 2)).sqrt (by positivity))
  rw [hder.deriv]
  ring

/-- With (2·Baa + Bca + La)/4 anions, the number of valence electrons per anion equals 8, plus the electrons kept by the cations per anion, minus the mean number of anion–anion bonds in which an anion takes part. -/
theorem generalised_eight_minus_n_rule (Baa Bca La Kc mc : ℝ) (hBaa : 0 < Baa) (hBca : 0 < Bca) (hLa : 0 < La) (hKc : 0 < Kc)
    (hmc : 0 < mc) :
    (2 * Baa + 2 * Bca + 2 * La + mc * Kc) / ((2 * Baa + Bca + La) / 4) = 8 + mc * Kc / ((2 * Baa + Bca + La) / 4) - 2 * Baa / ((2 * Baa + Bca + La) / 4) := by
  field_simp
  ring

/-- In a tetrahedral framework holding 2·Bn + 2·Ln valence electrons, the number of lone pairs per atom equals the number of valence electrons per atom minus 4. -/
theorem lone_pairs_per_atom_eq_electrons_per_atom_sub_four (Bn Ln : ℝ) (hBn : 0 < Bn) (hLn : 0 < Ln) :
    Ln / ((2 * Bn + Ln) / 4) = (2 * Bn + 2 * Ln) / ((2 * Bn + Ln) / 4) - 4 := by
  field_simp
  ring

/-- In a tetrahedral framework, the mean number of bonds in which an atom takes part equals 8 minus the number of valence electrons per atom. -/
theorem mean_bond_number_eq_eight_sub_electrons_per_atom (Bn Ln : ℝ) (hBn : 0 < Bn) (hLn : 0 < Ln) :
    2 * Bn / ((2 * Bn + Ln) / 4) = 8 - (2 * Bn + 2 * Ln) / ((2 * Bn + Ln) / 4) := by
  field_simp
  ring

/-- At the Grimm–Sommerfeld count of four valence electrons per atom, there are 4·(mc + na)/na electrons per anion, and 8 minus this number equals 4·(1 − mc/na). -/
theorem octet_deficit_at_four_electrons_per_atom (mc na : ℝ) (hmc : 0 < mc) (hna : 0 < na) :
    8 - 4 * (mc + na) / na = 4 * (1 - mc / na) := by
  field_simp
  ring

/-- The electron count of a four-connected net, written as four per occupied site plus four per vacancy minus two per link between vacancies, amounts to 4 − 2·Bvv/Ms per site. -/
theorem electrons_per_site_of_net_with_vacancies (Ms Mv Bvv : ℝ) (hMs : 0 < Ms) (hMv : 0 < Mv) (hBvv : 0 < Bvv) :
    (4 * (Ms - Mv) + 4 * Mv - 2 * Bvv) / Ms = 4 - 2 * Bvv / Ms := by
  field_simp
  ring

/-- In Li_zAl_(1−y) with z = 1 + 3y, the valence electrons of lithium and aluminium add up to four per site of the aluminium net. -/
theorem lithium_content_gives_four_electrons_per_site (y : ℝ) (hy : 0 < y) :
    1 + 3 * y + 3 * (1 - y) = 4 := by
  ring

/-- In Li_zAl_(1−y) with z = 1 + 3y and y ≠ 1, the Zintl–Klemm bond number of aluminium, 8 − 3 − z/(1 − y), equals 2·(2 − 4y)/(1 − y). The latter counts the two ends of 2 − 4y bonds per site, shared among 1 − y atoms. -/
theorem zintl_klemm_bond_number_of_aluminium_with_vacancies (y : ℝ) (hy : 0 < y) (hne : 1 - y ≠ 0) :
    8 - 3 - (1 + 3 * y) / (1 - y) = 2 * (2 - 4 * y) / (1 - y) := by
  field_simp
  ring

end ElectronCountingInSolidsTheGeneralised
